import Mathlib

/-!
# Hall dose and electron dose in a layer with depth-dependent mobility

In a conducting layer whose electron mobility μ varies with depth, the Hall dose N_H can be smaller than the electron dose N. Electrons are the sole carriers, the sublayers conduct in parallel, the Hall factor is one at each depth, and the magnetic field tends to zero. With n the electron density, N_H = (∫nμ dx)²/∫nμ² dx, integrated over the depth x.

The symbols u1 and u2 are the lower and upper limits of the local mobility, and a is the Hall mobility, ∫nμ² dx/∫nμ dx. These three give the lower bound N_H/N ≥ u1·u2/(a·(u1 + u2 − a)). The derivatives below are of a times this bound, that is, of u1·u2/(u1 + u2 − a).
-/

open Real

namespace HallDoseAndElectronDoseIn

/-- In a layer where the doses of electrons with mobilities u1 and u2 are in the ratio u2 : u1, the ratio of Hall dose to electron dose equals 4·u1·u2/(u1 + u2)². -/
theorem hall_dose_ratio_of_two_mobility_layer (u1 u2 : ℝ) (hu1 : 0 < u1) (hu2 : 0 < u2) :
    (u2 * u1 + u1 * u2) ^ 2 / ((u1 + u2) * (u2 * u1 ^ 2 + u1 * u2 ^ 2)) = 4 * u1 * u2 / (u1 + u2) ^ 2 := by
  field_simp
  ring

/-- The derivative of a times the lower bound on N_H/N with respect to the lower mobility limit u1, at fixed u2 and Hall mobility a, is u2·(u2 − a)/(u1 + u2 − a)². -/
theorem deriv_scaled_dose_bound_wrt_lower_mobility (u1 u2 a : ℝ) (hu1 : 0 < u1) (hu2 : 0 < u2) (ha : 0 < a) (hne : u1 + u2 - a ≠ 0)
    (hne1 : (u1 + u2 - a) ^ 2 ≠ 0) :
    deriv (fun u1 ↦ u1 * u2 / (u1 + u2 - a)) u1 = u2 * (u2 - a) / (u1 + u2 - a) ^ 2 := by
  have hder : HasDerivAt (fun u1 ↦ u1 * u2 / (u1 + u2 - a)) _ u1 :=
    ((hasDerivAt_id' _).mul_const u2).fun_div (((hasDerivAt_id' _).add_const u2).sub_const a) hne
  rw [hder.deriv]
  ring

/-- The derivative of a times the lower bound on N_H/N with respect to the upper mobility limit u2, at fixed u1 and Hall mobility a, is −u1·(a − u1)/(u1 + u2 − a)². -/
theorem deriv_scaled_dose_bound_wrt_upper_mobility (u1 u2 a : ℝ) (hu1 : 0 < u1) (hu2 : 0 < u2) (ha : 0 < a) (hne : u1 + u2 - a ≠ 0)
    (hne1 : (u1 + u2 - a) ^ 2 ≠ 0) :
    deriv (fun u2 ↦ u1 * u2 / (u1 + u2 - a)) u2 = (-u1) * (a - u1) / (u1 + u2 - a) ^ 2 := by
  have hder : HasDerivAt (fun u2 ↦ u1 * u2 / (u1 + u2 - a)) _ u2 :=
    ((hasDerivAt_id' _).const_mul u1).fun_div (((hasDerivAt_id' _).const_add u1).sub_const a) hne
  rw [hder.deriv]
  ring

end HallDoseAndElectronDoseIn
